import Mathlib

/-!
# Thickness of silicon regrown by solid-phase epitaxy during a linear temperature ramp

Amorphous silicon regrows on Si(100) as a planar boundary advances at speed v = v₀·exp(−E/(kT)). The temperature T rises from zero at rate R. The prefactor v₀, activation energy E and R are positive constants, k is Boltzmann's constant, and the layer is never used up.

The regrown thickness d starts from zero, has temperature derivative v/R, and is written d = (vkT²/(RE))·g(ε), with ε = kT/E. Labelling earlier temperatures T′ by s = E/(kT′) − E/(kT) gives g = ∫₀^∞ exp(−s)/(1+εs)² ds. A trial thickness with f(ε) in place of g has temperature derivative (v/R)·[(1+2ε)f + ε²·df/dε].

In the theorems, x is the temperature T, a is E/k, u is s, y is εs and z is ε, all positive. Thus x/a equals ε.
-/

open Real

namespace ThicknessOfSiliconRegrownBySolid

/-- At the earlier temperature T′ = T/(1+εs), the ratio E/(kT′) equals E/(kT) + s. -/
theorem arrhenius_exponent_at_earlier_temperature (u x a : ℝ) (hu : 0 < u) (hx : 0 < x) (ha : 0 < a) :
    a / (x / (1 + x * u / a)) = a / x + u := by
  field_simp

/-- At fixed T, the derivative of T′ = T/(1+εs) with respect to s is −(kT²/E)/(1+εs)². -/
theorem derivative_of_earlier_temperature (u x a : ℝ) (hu : 0 < u) (hx : 0 < x) (ha : 0 < a) :
    deriv (fun u ↦ x / (1 + x * u / a)) u = (-(x ^ 2 / a)) / (1 + x * u / a) ^ 2 := by
  have hder : HasDerivAt (fun u ↦ x / (1 + x * u / a)) _ u :=
    (hasDerivAt_const _ x).fun_div ((((hasDerivAt_id' _).const_mul x).div_const a).const_add 1) (by positivity)
  rw [hder.deriv]
  ring

/-- The factor 1/(1+y)² in the thickness integral, minus its linear approximation 1 − 2y, equals y²(3+2y)/(1+y)². -/
theorem integrand_factor_minus_linear_approximation (y : ℝ) (hy : 0 < y) :
    1 / (1 + y) ^ 2 - (1 - 2 * y) = y ^ 2 * (3 + 2 * y) / (1 + y) ^ 2 := by
  field_simp
  ring

/-- The quadratic term 3y², minus the remainder y²(3+2y)/(1+y)² of the linear approximation, equals y³(4+3y)/(1+y)². -/
theorem quadratic_term_minus_linear_remainder (y : ℝ) (hy : 0 < y) :
    3 * y ^ 2 - y ^ 2 * (3 + 2 * y) / (1 + y) ^ 2 = y ^ 3 * (4 + 3 * y) / (1 + y) ^ 2 := by
  field_simp
  ring

/-- The trial thickness with f = 1 − 2ε, divided by v₀/R, is exp(−E/(kT))·(kT²/E)·(1 − 2ε). Its derivative with respect to T is exp(−E/(kT))·(1 − 6ε²). -/
theorem temperature_derivative_of_two_term_trial_thickness (x a : ℝ) (hx : 0 < x) (ha : 0 < a) :
    deriv (fun x ↦ exp ((-a) / x) * x ^ 2 / a * (1 - 2 * x / a)) x = exp ((-a) / x) * (1 - 6 * x ^ 2 / a ^ 2) := by
  have hder : HasDerivAt (fun x ↦ exp ((-a) / x) * x ^ 2 / a * (1 - 2 * x / a)) _ x :=
    ((((hasDerivAt_const _ (-a)).fun_div (hasDerivAt_id' _) (by positivity)).exp.fun_mul ((hasDerivAt_id' _).fun_pow 2)).div_const a).fun_mul ((((hasDerivAt_id' _).const_mul 2).div_const a).const_sub 1)
  rw [hder.deriv]
  field_simp
  ring

/-- The function f(ε) = exp(1/ε)/ε² satisfies ε²·df/dε + (1+2ε)f = 0, so the bracket in the temperature derivative of its trial thickness vanishes. -/
theorem homogeneous_solution_of_growth_equation (z : ℝ) (hz : 0 < z) :
    z ^ 2 * deriv (fun z ↦ exp (1 / z) / z ^ 2) z + (1 + 2 * z) * exp (1 / z) / z ^ 2 = 0 := by
  have hder : HasDerivAt (fun z ↦ exp (1 / z) / z ^ 2) _ z :=
    ((hasDerivAt_const _ 1).fun_div (hasDerivAt_id' _) (by positivity)).exp.fun_div ((hasDerivAt_id' _).fun_pow 2) (by positivity)
  rw [hder.deriv]
  field_simp
  ring

end ThicknessOfSiliconRegrownBySolid
